import Mathlib

/-!
# Triangle identities for a two-electron atom in perimetric coordinates

Two electrons, as in H⁻, are at positions 𝐫₁ and 𝐫₂ relative to a fixed nucleus. Their distances from the nucleus are r₁ and r₂, and their separation is s. The perimetric coordinates t1, t2, t3, assumed positive, are lengths defined by r₁ = t2 + t3, r₂ = t1 + t3 and s = t1 + t2.

Three geometric quantities enter the energy integrals of the 2p² ³Pᵉ state. The weight |𝐫₁ × 𝐫₂|² equals r₁²r₂² − (r₁² + r₂² − s²)²/4 by the law of cosines. The cosines of the triangle's angles at electrons 1 and 2 are μ₁ = (r₁² − r₂² + s²)/(2r₁s) and μ₂ = (r₂² − r₁² + s²)/(2r₂s). They appear in the kinetic-energy term −(μ₁ ∂/∂r₁ + μ₂ ∂/∂r₂) ∂/∂s, in atomic units. The theorems are algebraic identities rewriting these three expressions in t1, t2, t3.
-/

open Real

namespace TriangleIdentitiesForATwoElectron

/-- The expression r₁²r₂² − (r₁² + r₂² − s²)²/4 for |𝐫₁ × 𝐫₂|² equals 4·t1·t2·t3·(t1 + t2 + t3). This is Heron's formula for the square of twice the area of the triangle formed by the nucleus and the two electrons. -/
theorem heron_formula_in_perimetric_coordinates (t1 t2 t3 : ℝ) (ht1 : 0 < t1) (ht2 : 0 < t2) (ht3 : 0 < t3) :
    (t2 + t3) ^ 2 * (t1 + t3) ^ 2 - ((t2 + t3) ^ 2 + (t1 + t3) ^ 2 - (t1 + t2) ^ 2) ^ 2 / 4 = 4 * t1 * t2 * t3 * (t1 + t2 + t3) := by
  ring

/-- The cosine of the triangle's angle at electron 1, μ₁ = (r₁² − r₂² + s²)/(2r₁s), equals 1 − 2·t1·t3/(r₁s). -/
theorem cosine_at_electron_one_in_perimetric_coordinates (t1 t2 t3 : ℝ) (ht1 : 0 < t1) (ht2 : 0 < t2) (ht3 : 0 < t3) :
    ((t2 + t3) ^ 2 - (t1 + t3) ^ 2 + (t1 + t2) ^ 2) / (2 * (t2 + t3) * (t1 + t2)) = 1 - 2 * t1 * t3 / ((t2 + t3) * (t1 + t2)) := by
  field_simp
  ring

/-- The cosine of the triangle's angle at electron 2, μ₂ = (r₂² − r₁² + s²)/(2r₂s), equals 1 − 2·t2·t3/(r₂s). -/
theorem cosine_at_electron_two_in_perimetric_coordinates (t1 t2 t3 : ℝ) (ht1 : 0 < t1) (ht2 : 0 < t2) (ht3 : 0 < t3) :
    ((t1 + t3) ^ 2 - (t2 + t3) ^ 2 + (t1 + t2) ^ 2) / (2 * (t1 + t3) * (t1 + t2)) = 1 - 2 * t2 * t3 / ((t1 + t3) * (t1 + t2)) := by
  field_simp
  ring

end TriangleIdentitiesForATwoElectron
